import Mathlib

/-!
# Nuclear spin pumping in a quantum dot: flip-flop balance and steady-state field

An optically pumped semiconductor quantum dot holds an unpaired electron part of the time. Its mean spin while present is s, and flip-flops with it polarise the nuclei. For a spin-3/2 nucleus, p0, p1, p2, p3 are the populations of the levels m = −3/2, −1/2, 1/2, 3/2, and mean1 and mean2 are the averages of m and m².

Fields are in units of ħ/(g μ_B τ_c), with g the electron g-factor and τ_c the flip-flop correlation time: x is the applied field, u the applied plus nuclear field, and yo the steady nuclear field without a leak. Weak nuclear polarisation is assumed. The pumping time is T_e = T₀(1 + u²), where T₀ is its value at u = 0, and polarisation leaks away with time T_d; q = T₀/T_d.
-/

open Real

namespace NuclearSpinPumpingInAQuantum

/-- For a spin-3/2 nucleus, the net upward flip-flop rates (raising minus lowering) between neighbouring levels, weighted 3, 4, 3, add up to −mean1 + 2s(15/4 − mean2). Rates are in units of the common flip-flop factor. -/
theorem spin_three_halves_net_upward_flip_flop_rate (p1 p2 p3 s p0 mean1 mean2 : ℝ) (hp1 : 0 < p1) (hp2 : 0 < p2) (hp3 : 0 < p3) (hs : 0 < s)
    (ep0 : p0 = 1 - p1 - p2 - p3)
    (emean1 : mean1 = (-3) / 2 * p0 - 1 / 2 * p1 + 1 / 2 * p2 + 3 / 2 * p3)
    (emean2 : mean2 = 9 / 4 * p0 + 1 / 4 * p1 + 1 / 4 * p2 + 9 / 4 * p3) :
    3 * ((1 / 2 + s) * p0 - (1 / 2 - s) * p1) + 4 * ((1 / 2 + s) * p1 - (1 / 2 - s) * p2) + 3 * ((1 / 2 + s) * p2 - (1 / 2 - s) * p3) = (-mean1) + 2 * s * (15 / 4 - mean2) := by
  subst emean2 emean1 ep0
  ring

/-- At fixed applied field, the rate of change of the total field times T_e equals 1 + q + qu² times the difference between x and u − yo/(1 + q + qu²), the applied field for which u is steady. -/
theorem field_rate_factored_by_distance_from_steady_state (u x q yo : ℝ) (hq : 0 < q) (hyo : 0 < yo) (hne : 1 + q + q * u ^ 2 ≠ 0) :
    yo - (u - x) * (1 + q * (1 + u ^ 2)) = (1 + q + q * u ^ 2) * (x - (u - yo / (1 + q + q * u ^ 2))) := by
  field_simp
  ring

/-- The steady-state condition (u − x)(1 + q + qu²) = yo, with all terms brought to the left, has a left side that multiplies out to a cubic polynomial in the total field u. -/
theorem steady_state_condition_expands_to_cubic (u x q yo : ℝ) (hq : 0 < q) (hyo : 0 < yo) :
    (u - x) * (1 + q + q * u ^ 2) - yo = q * u ^ 3 - q * x * u ^ 2 + (1 + q) * u - (1 + q) * x - yo := by
  ring

/-- The applied field for which u is steady, u − yo/(1 + q + qu²), has the derivative 1 + 2q·u·yo/(1 + q + qu²)² with respect to the total field u. -/
theorem deriv_applied_field_wrt_total_field (u q yo : ℝ) (hq : 0 < q) (hyo : 0 < yo) (hne : 1 + q + q * u ^ 2 ≠ 0)
    (hne1 : (1 + q + q * u ^ 2) ^ 2 ≠ 0) :
    deriv (fun u ↦ u - yo / (1 + q + q * u ^ 2)) u = 1 + 2 * q * u * yo / (1 + q + q * u ^ 2) ^ 2 := by
  have hder : HasDerivAt (fun u ↦ u - yo / (1 + q + q * u ^ 2)) _ u :=
    (hasDerivAt_id' _).fun_sub ((hasDerivAt_const _ yo).fun_div ((((hasDerivAt_id' _).fun_pow 2).const_mul q).const_add (1 + q)) hne)
  rw [hder.deriv]
  ring

end NuclearSpinPumpingInAQuantum
